import Mathlib

/-!
# Dose profile and gelled skin thickness in a photo-crosslinked resist film

A resist film is exposed from above to collimated light at normal incidence, and the light crosslinks the polymer into a gelled skin. Neither the top surface nor the substrate reflects. The absorption coefficient a (natural exponential) is uniform in depth and constant during exposure. D is the incident dose, in energy per unit area, and z is the depth below the top surface. The dose that passes depth z is D·exp(−a·z).

For the skin thickness, all absorption is due to the crosslinking groups, the number of crosslinks per absorbed photon is constant, and the resist gels where the absorbed energy per volume reaches the fixed threshold s. The lower edge of the skin then lies at depth log(a·D/s)/a, provided that this value is between zero and the film thickness.
-/

open Real

namespace DoseProfileAndGelledSkinThickness

/-- The derivative of the dose D·exp(−a·z) with respect to the depth z is −a times the dose at that depth. -/
theorem deriv_dose_wrt_depth (z a D : ℝ) (hz : 0 < z) (ha : 0 < a) (hD : 0 < D) :
    deriv (fun z ↦ D * exp ((-a) * z)) z = (-a) * D * exp ((-a) * z) := by
  have hder : HasDerivAt (fun z ↦ D * exp ((-a) * z)) _ z :=
    ((hasDerivAt_id' _).const_mul (-a)).exp.const_mul D
  rw [hder.deriv]
  ring

/-- At fixed incident dose D and fixed threshold s of absorbed energy per volume, the derivative of the skin thickness log(a·D/s)/a with respect to the absorption coefficient a is (1 − log(a·D/s))/a². -/
theorem deriv_skin_thickness_wrt_absorption_coefficient (a D s : ℝ) (ha : 0 < a) (hD : 0 < D) (hs : 0 < s) :
    deriv (fun a ↦ log (a * D / s) / a) a = (1 - log (a * D / s)) / a ^ 2 := by
  have hder : HasDerivAt (fun a ↦ log (a * D / s) / a) _ a :=
    ((((hasDerivAt_id' _).mul_const D).div_const s).log (by positivity)).fun_div (hasDerivAt_id' _) (by positivity)
  rw [hder.deriv]
  field_simp

end DoseProfileAndGelledSkinThickness
